import Mathlib

/-!
# Step repulsion on a vicinal surface: algebra of the cubic free-energy coefficient

Steps of height h, stiffness B and free energy β per length meander in thermal equilibrium, cannot cross, and repel pairwise with energy A/L² per length at distance L (A ≥ 0). At slope p the free energy per projected area is f₀ + βp/h + gp³, with f₀ the terrace value. Here g = λ²g_S, where λ ≥ 1 solves λ(λ−1) = AB/(k_BT)². The entropic coefficient is g_S = π²(k_BT)²/(6Bh³) and the elastic one is g_A = π²A/(6h³), so R = g/(g_S+g_A) = λ²/(λ²−λ+1).

In the first theorem M is the number of steps, whose statistics reduce to a Calogero–Sutherland ground state. In the two theorems on R, s is λ. In the last theorem s is the slope p, y is f₀, b is β/h and aa is g.
-/

open Real

namespace StepRepulsionOnAVicinalSurface

/-- In the ground-state energy of M steps, the count M(M−1) from pairs of steps and the count M(M−1)(M−2)/3 from triples add up to M(M²−1)/3. -/
theorem pair_and_triple_counts_combine (M : ℝ) (hM : 0 < M) :
    M * (M - 1) + M * (M - 1) * (M - 2) / 3 = M * (M ^ 2 - 1) / 3 := by
  ring

/-- The ratio R = λ²/(λ²−λ+1) of the combined coefficient to the sum of the entropic and elastic ones satisfies R − 1 = (λ−1)/(λ²−λ+1), with λ written s. -/
theorem repulsion_ratio_minus_one (s : ℝ) (hs : 0 < s) (hne : s ^ 2 - s + 1 ≠ 0) :
    s ^ 2 / (s ^ 2 - s + 1) - 1 = (s - 1) / (s ^ 2 - s + 1) := by
  grind

/-- The same ratio satisfies 4/3 − R = (λ−2)²/(3(λ²−λ+1)), with λ written s. -/
theorem four_thirds_minus_repulsion_ratio (s : ℝ) (hs : 0 < s) (hne : s ^ 2 - s + 1 ≠ 0) (hne1 : 3 * (s ^ 2 - s + 1) ≠ 0) :
    4 / 3 - s ^ 2 / (s ^ 2 - s + 1) = (s - 2) ^ 2 / (3 * (s ^ 2 - s + 1)) := by
  grind

/-- The mean of the free energies per projected area of a flat region and a region of slope 2p exceeds that of the uniform slope p by 3gp³. The terrace and single-step terms cancel. -/
theorem free_energy_cost_of_gathering_steps_on_half_the_surface (y b aa s : ℝ) (hy : 0 < y) (hb : 0 < b) (haa : 0 < aa) (hs : 0 < s) :
    (y + b * 0 + aa * 0 ^ 3 + (y + b * (2 * s) + aa * (2 * s) ^ 3)) / 2 - (y + b * s + aa * s ^ 3) = 3 * aa * s ^ 3 := by
  ring

end StepRepulsionOnAVicinalSurface
